import Mathlib

/-!
# Random telegraph noise of a single gate-oxide trap

One oxide trap in a transistor captures and emits an electron at constant rates: tc is the mean capture time, te the mean emission time. The drain current is J when the trap is empty and J − d when it is filled. The process is stationary, and noise means the departure of the current from its mean J − ps·d.

ps = te/(tc + te) and qs = tc/(tc + te) are the stationary probabilities of the filled and the empty trap; gam = 1/tc + 1/te is the relaxation rate. Pfill = ps + qs·exp(−gam·t) is the probability that a trap filled at time zero is filled at time t. ac is a constant subtracted from the current, x the frequency, and w = 2πx the angular frequency. The one-sided noise spectrum is taken as the Lorentzian 4·ps·qs·d²·gam/(gam² + w²). tc, te, t, J, d, ac, x and w are positive.
-/

open Real

namespace RandomTelegraphNoiseOfASingle

/-- With the stationary probabilities, the number of captures per unit time, qs/tc, equals the number of emissions per unit time, ps/te. -/
theorem stationary_capture_balances_emission (tc te ps qs : ℝ) (htc : 0 < tc) (hte : 0 < te) (eps : ps = te / (tc + te))
    (eqs : qs = tc / (tc + te)) :
    qs / tc = ps / te := by
  subst eqs eps
  field_simp

/-- For t > 0, the time derivative of the filling probability Pfill = ps + qs·exp(−gam·t) equals the gain by capture, (1 − Pfill)/tc, minus the loss by emission, Pfill/te. -/
theorem filling_probability_solves_rate_equation (tc te t gam ps qs Pfill : ℝ) (htc : 0 < tc) (hte : 0 < te) (ht : 0 < t)
    (egam : gam = 1 / tc + 1 / te) (eps : ps = te / (tc + te)) (eqs : qs = tc / (tc + te))
    (ePfill : Pfill = ps + qs * exp ((-gam) * t)) :
    deriv (fun t ↦ te / (tc + te) + tc / (tc + te) * exp ((-(1 / tc + 1 / te)) * t)) t = (1 - Pfill) / tc - Pfill / te := by
  subst ePfill eqs eps egam
  have hder : HasDerivAt (fun t ↦ te / (tc + te) + tc / (tc + te) * exp ((-(1 / tc + 1 / te)) * t)) _ t :=
    (((hasDerivAt_id' _).const_mul (-(1 / tc + 1 / te))).exp.const_mul (tc / (tc + te))).const_add (te / (tc + te))
  rw [hder.deriv]
  field_simp
  ring

/-- The mean square of the two-level current minus the square of its mean equals tc·te·d²/(tc + te)². -/
theorem current_variance_from_dwell_times (tc te d J ps qs : ℝ) (htc : 0 < tc) (hte : 0 < te) (hd : 0 < d) (hJ : 0 < J)
    (eps : ps = te / (tc + te)) (eqs : qs = tc / (tc + te)) :
    qs * J ^ 2 + ps * (J - d) ^ 2 - (qs * J + ps * (J - d)) ^ 2 = tc * te * d ^ 2 / (tc + te) ^ 2 := by
  subst eqs eps
  field_simp
  ring

/-- The correlation of the total current at lag t, written as J² − 2·ps·J·d + d²·ps·Pfill, equals the squared mean current plus the decaying term ps·qs·d²·exp(−gam·t). -/
theorem current_correlation_eq_mean_sq_add_decaying_term (tc te t d J gam ps qs Pfill : ℝ) (htc : 0 < tc) (hte : 0 < te) (ht : 0 < t) (hd : 0 < d)
    (hJ : 0 < J) (egam : gam = 1 / tc + 1 / te) (eps : ps = te / (tc + te))
    (eqs : qs = tc / (tc + te)) (ePfill : Pfill = ps + qs * exp ((-gam) * t)) :
    J ^ 2 - 2 * ps * J * d + d ^ 2 * ps * Pfill = (J - ps * d) ^ 2 + ps * qs * d ^ 2 * exp ((-gam) * t) := by
  subst ePfill eqs eps egam
  ring

/-- The Lorentzian 4·ps·qs·d²·gam/(gam² + w²), expressed through the capture and emission times, equals 4d²/((tc + te)·((1/tc + 1/te)² + w²)). -/
theorem lorentzian_in_terms_of_dwell_times (tc te w d gam ps qs : ℝ) (htc : 0 < tc) (hte : 0 < te) (hw : 0 < w) (hd : 0 < d)
    (egam : gam = 1 / tc + 1 / te) (eps : ps = te / (tc + te)) (eqs : qs = tc / (tc + te)) :
    4 * ps * qs * d ^ 2 * gam / (gam ^ 2 + w ^ 2) = 4 * d ^ 2 / ((tc + te) * ((1 / tc + 1 / te) ^ 2 + w ^ 2)) := by
  subst eqs eps egam
  field_simp
  ring

/-- The variance ps·qs of the trap occupancy equals 1/4 − (ps − 1/2)². -/
theorem occupancy_variance_eq_quarter_sub_square (tc te ps qs : ℝ) (htc : 0 < tc) (hte : 0 < te) (eps : ps = te / (tc + te))
    (eqs : qs = tc / (tc + te)) :
    ps * qs = 1 / 4 - (ps - 1 / 2) ^ 2 := by
  subst eqs eps
  field_simp
  ring

/-- When the capture and emission times both equal tc, the Lorentzian at frequency x reduces to (d²·tc/2)/(1 + (π·x·tc)²). -/
theorem lorentzian_for_equal_dwell_times (tc d x : ℝ) (htc : 0 < tc) (hd : 0 < d) (hx : 0 < x) :
    4 * d ^ 2 / (2 * tc * ((2 / tc) ^ 2 + (2 * π * x) ^ 2)) = d ^ 2 * tc / 2 / (1 + (π * x * tc) ^ 2) := by
  field_simp
  ring

/-- The mean square of the current measured from a constant ac equals the variance ps·qs·d² plus the square of the difference between the mean current and ac. -/
theorem mean_square_about_constant_eq_variance_add_offset_sq (tc te d J ac ps qs : ℝ) (htc : 0 < tc) (hte : 0 < te) (hd : 0 < d) (hJ : 0 < J)
    (hac : 0 < ac) (eps : ps = te / (tc + te)) (eqs : qs = tc / (tc + te)) :
    qs * (J - ac) ^ 2 + ps * (J - d - ac) ^ 2 = ps * qs * d ^ 2 + (J - ps * d - ac) ^ 2 := by
  subst eqs eps
  field_simp
  ring

/-- The mean square qs·d² of the current measured from its lower level is 1 + tc/te times the variance ps·qs·d². -/
theorem mean_square_from_lower_level_over_variance (tc te d ps qs : ℝ) (htc : 0 < tc) (hte : 0 < te) (hd : 0 < d)
    (eps : ps = te / (tc + te)) (eqs : qs = tc / (tc + te)) :
    qs * d ^ 2 / (ps * qs * d ^ 2) = 1 + tc / te := by
  subst eqs eps
  field_simp
  ring

end RandomTelegraphNoiseOfASingle
